import Mathlib

/-!
# Displacement and stress of a longitudinal sound wave in one layer of a superlattice

A longitudinal wave of angular frequency om crosses a superlattice layer at normal incidence. The layer is a homogeneous, lossless, linear elastic continuum with density ρ, elastic constant C, sound speed v = √(C/ρ) and acoustic impedance za = ρv. The variable x is the dimensionless phase: om/v times the distance from the layer's left face. At that face, ul is the displacement amplitude and ur is the stress amplitude. Ux and Sx are the displacement and stress amplitudes at phase x:

Ux = ul·cos x + ur·sin x/(om·za),
Sx = −om·za·ul·sin x + ur·cos x.

With derivatives taken with respect to the phase x, Hooke's law reads Sx = om·za·dUx/dx and Newton's law reads dSx/dx = −om·za·Ux. The theorems check that the two expressions satisfy these equations, assuming za, om, x, ul and ur are positive.
-/

open Real

namespace DisplacementAndStressOfALongitudinal

/-- The derivative of the displacement amplitude with respect to the phase x, multiplied by om·za, equals the stress amplitude Sx. -/
theorem layer_amplitudes_satisfy_hooke_law (za om x ul ur Sx : ℝ) (hza : 0 < za) (hom : 0 < om) (hx : 0 < x) (hul : 0 < ul)
    (hur : 0 < ur) (eSx : Sx = (-om) * za * ul * sin x + ur * cos x) :
    om * za * deriv (fun x ↦ ul * cos x + ur * sin x / (om * za)) x = Sx := by
  subst eSx
  have hder : HasDerivAt (fun x ↦ ul * cos x + ur * sin x / (om * za)) _ x :=
    ((hasDerivAt_id' _).cos.const_mul ul).fun_add (((hasDerivAt_id' _).sin.const_mul ur).div_const (om * za))
  rw [hder.deriv]
  field_simp

/-- The derivative of the stress amplitude with respect to the phase x equals −om·za times the displacement amplitude Ux. -/
theorem layer_amplitudes_satisfy_newton_law (za om x ul ur Ux : ℝ) (hza : 0 < za) (hom : 0 < om) (hx : 0 < x) (hul : 0 < ul)
    (hur : 0 < ur) (eUx : Ux = ul * cos x + ur * sin x / (om * za)) :
    deriv (fun x ↦ (-om) * za * ul * sin x + ur * cos x) x = (-om) * za * Ux := by
  subst eUx
  have hder : HasDerivAt (fun x ↦ (-om) * za * ul * sin x + ur * cos x) _ x :=
    ((hasDerivAt_id' _).sin.const_mul ((-om) * za * ul)).fun_add ((hasDerivAt_id' _).cos.const_mul ur)
  rw [hder.deriv]
  field_simp
  ring

end DisplacementAndStressOfALongitudinal
